import Mathlib

/-!
# Restoring a one in a DRAM cell: follower and boosted wordline

A DRAM cell with storage capacitance C is charged from the bitline through an n-channel access transistor obeying the square law with gain k (saturation current k/2 times the squared overdrive). Wordline voltage and threshold voltage are constant, and the storage node has no leakage and no coupling to the wordline. The follower limit is the wordline voltage minus the threshold voltage. Time t starts when the wordline has reached its full level.

If the bitline is at or above the follower limit, uf is the follower limit minus the cell voltage at time t, and u0 is its initial value. If the bitline is held constant below the follower limit, m is the follower limit minus the bitline voltage, and w is the bitline voltage minus the cell voltage, with initial value w0 and value wf at time t.
-/

open Real

namespace RestoringAOneInADram

/-- The deficit u(t) = u0/(1 + k·u0·t/(2C)) satisfies the follower's charging equation du/dt = −k·u²/(2C) at every time t > 0. -/
theorem follower_deficit_satisfies_rate_equation (k C u0 t uf : ℝ) (hk : 0 < k) (hC : 0 < C) (hu0 : 0 < u0) (ht : 0 < t)
    (euf : uf = u0 / (1 + k * u0 * t / (2 * C))) :
    deriv (fun t ↦ u0 / (1 + k * u0 * t / (2 * C))) t = (-k) * uf ^ 2 / (2 * C) := by
  subst euf
  have hder : HasDerivAt (fun t ↦ u0 / (1 + k * u0 * t / (2 * C))) _ t :=
    (hasDerivAt_const _ u0).fun_div ((((hasDerivAt_id' _).const_mul (k * u0)).div_const (2 * C)).const_add 1) (by positivity)
  rw [hder.deriv]
  field_simp
  ring

/-- The triode current k·((w + m)·w − w²/2) of a boosted cell equals k·w·(w + 2m)/2. -/
theorem triode_current_in_terms_of_boost_margin (k m w : ℝ) (hk : 0 < k) (hm : 0 < m) (hw : 0 < w) :
    k * ((w + m) * w - w ^ 2 / 2) = k * w * (w + 2 * m) / 2 := by
  ring

/-- The distance from the bitline voltage w(t) = 2m·w0/((w0 + 2m)·exp(k·m·t/C) − w0) satisfies the boosted cell's charging equation dw/dt = −k·w·(w + 2m)/(2C) at every time t > 0. -/
theorem boosted_distance_satisfies_rate_equation (k C t m w0 wf : ℝ) (hk : 0 < k) (hC : 0 < C) (ht : 0 < t) (hm : 0 < m) (hw0 : 0 < w0)
    (hne : (w0 + 2 * m) * exp (k * m * t / C) - w0 ≠ 0)
    (ewf : wf = 2 * m * w0 / ((w0 + 2 * m) * exp (k * m * t / C) - w0)) :
    deriv (fun t ↦ 2 * m * w0 / ((w0 + 2 * m) * exp (k * m * t / C) - w0)) t = (-k) * wf * (wf + 2 * m) / (2 * C) := by
  subst ewf
  have hder : HasDerivAt (fun t ↦ 2 * m * w0 / ((w0 + 2 * m) * exp (k * m * t / C) - w0)) _ t :=
    (hasDerivAt_const _ (2 * m * w0)).fun_div (((((hasDerivAt_id' _).const_mul (k * m)).div_const C).exp.const_mul (w0 + 2 * m)).sub_const w0) hne
  rw [hder.deriv]
  grind

end RestoringAOneInADram
